import Mathlib

/-!
# Deming regression for two noisy depth tools

Trench depth is read at several sites by an atomic force microscope (AFM) and a scatterometer. The two scales are related by a straight line with offset a and slope b. Both tools have independent normal errors with mean zero and constant variances, and d is the known ratio of the scatterometer's error variance to that of the AFM.

At one site, x1 is the AFM reading, y1 the scatterometer reading and xi the unknown depth on the AFM scale. The site's weighted sum of squares is (x1 − xi)² + (y1 − a − b·xi)²/d.

Over all sites, Sxx and Syy are the sums of squared deviations of the AFM and scatterometer readings from their means, and Sxy is the sum of the products of these deviations. With the depths and the offset fitted for a given slope, the total weighted sum of squares is (Syy − 2b·Sxy + b²·Sxx)/(d + b²).
-/

open Real

namespace DemingRegressionForTwoNoisyDepth

/-- The derivative of a site's weighted sum of squares with respect to the depth xi is zero at xi = (d·x1 + b(y1 − a))/(d + b²). -/
theorem site_sum_of_squares_stationary_at_fitted_depth (x1 y1 a b d : ℝ) (hx1 : 0 < x1) (hy1 : 0 < y1) (ha : 0 < a) (hb : 0 < b) (hd : 0 < d) :
    deriv (fun xi ↦ (x1 - xi) ^ 2 + (y1 - a - b * xi) ^ 2 / d) ((d * x1 + b * (y1 - a)) / (d + b ^ 2)) = 0 := by
  have hder : HasDerivAt (fun xi ↦ (x1 - xi) ^ 2 + (y1 - a - b * xi) ^ 2 / d) _ ((d * x1 + b * (y1 - a)) / (d + b ^ 2)) :=
    (((hasDerivAt_id' _).const_sub x1).fun_pow 2).fun_add (((((hasDerivAt_id' _).const_mul b).const_sub (y1 - a)).fun_pow 2).div_const d)
  rw [hder.deriv]
  field_simp
  ring

/-- At the depth (d·x1 + b(y1 − a))/(d + b²), the site's weighted sum of squares equals (y1 − a − b·x1)²/(d + b²). -/
theorem site_sum_of_squares_at_fitted_depth (x1 y1 a b d : ℝ) (hx1 : 0 < x1) (hy1 : 0 < y1) (ha : 0 < a) (hb : 0 < b) (hd : 0 < d) :
    (x1 - (d * x1 + b * (y1 - a)) / (d + b ^ 2)) ^ 2 + (y1 - a - b * ((d * x1 + b * (y1 - a)) / (d + b ^ 2))) ^ 2 / d = (y1 - a - b * x1) ^ 2 / (d + b ^ 2) := by
  field_simp
  ring

/-- The derivative of the total weighted sum of squares with respect to the slope b is 2(Sxy·b² − (Syy − d·Sxx)b − d·Sxy)/(d + b²)². -/
theorem deriv_total_sum_of_squares_wrt_slope (b d Sxx Syy Sxy : ℝ) (hb : 0 < b) (hd : 0 < d) (hSxx : 0 < Sxx) (hSyy : 0 < Syy)
    (hSxy : 0 < Sxy) :
    deriv (fun b ↦ (Syy - 2 * b * Sxy + b ^ 2 * Sxx) / (d + b ^ 2)) b = 2 * (Sxy * b ^ 2 - (Syy - d * Sxx) * b - d * Sxy) / (d + b ^ 2) ^ 2 := by
  have hder : HasDerivAt (fun b ↦ (Syy - 2 * b * Sxy + b ^ 2 * Sxx) / (d + b ^ 2)) _ b :=
    (((((hasDerivAt_id' _).const_mul 2).mul_const Sxy).const_sub Syy).fun_add (((hasDerivAt_id' _).fun_pow 2).mul_const Sxx)).fun_div (((hasDerivAt_id' _).fun_pow 2).const_add d) (by positivity)
  rw [hder.deriv]
  ring

end DemingRegressionForTwoNoisyDepth
